import Mathlib

/-!
# Sliding speeds in planetary double-side polishing

A wafer fixed in a toothed carrier is polished between two coaxial plates. The carrier rolls without slip between a sun gear and a ring gear, with pitch radii rs and rr and angular velocities ws and wr. All bodies are rigid and move in a plane. Angular velocities are taken in the laboratory frame, counterclockwise positive: w1 and w2 for the upper and lower plate, ms = (w1 + w2)/2 for their mean, W for the orbit of the carrier centre about the machine axis, w for the spin of the carrier body. The distance from the machine axis to the carrier centre is a. A wafer point has coordinates x (radially outward) and y (along the counterclockwise orbit) from the carrier centre. u1sq and u2sq are its squared sliding speeds against the upper and lower plate, and G = (W − ms)a² + (W + w − 2ms)ax + (w − ms)(x² + y²).
-/

open Real

namespace SlidingSpeedsInPlanetaryDoubleSide

/-- The squared sliding speed against the upper plate minus that against the lower plate equals −2(w1 − w2)G. -/
theorem sliding_speed_sq_difference (a w1 w2 W w x y ms G u1sq u2sq : ℝ) (ha : 0 < a) (ems : ms = (w1 + w2) / 2)
    (eG : G = (W - ms) * a ^ 2 + (W + w - 2 * ms) * a * x + (w - ms) * (x ^ 2 + y ^ 2))
    (eu1sq : u1sq = ((-w) * y + w1 * y) ^ 2 + (W * a + w * x - w1 * (a + x)) ^ 2)
    (eu2sq : u2sq = ((-w) * y + w2 * y) ^ 2 + (W * a + w * x - w2 * (a + x)) ^ 2) :
    u1sq - u2sq = (-2) * (w1 - w2) * G := by
  subst eu2sq eu1sq eG ems
  ring

/-- When the carrier's orbit and spin both equal the mean plate speed, the squared sliding speed against the upper plate is ((w1 − w2)/2)² times the squared distance of the wafer point from the machine axis. -/
theorem upper_sliding_speed_sq_at_mean_plate_speed (a w1 w2 x y ms : ℝ) (ha : 0 < a) (ems : ms = (w1 + w2) / 2) :
    ((-ms) * y + w1 * y) ^ 2 + (ms * a + ms * x - w1 * (a + x)) ^ 2 = ((w1 - w2) / 2) ^ 2 * ((a + x) ^ 2 + y ^ 2) := by
  subst ems
  ring

/-- When the carrier's orbit and spin both equal the mean plate speed, the squared sliding speed against the lower plate is ((w1 − w2)/2)² times the squared distance of the wafer point from the machine axis. -/
theorem lower_sliding_speed_sq_at_mean_plate_speed (a w1 w2 x y ms : ℝ) (ha : 0 < a) (ems : ms = (w1 + w2) / 2) :
    ((-ms) * y + w2 * y) ^ 2 + (ms * a + ms * x - w2 * (a + x)) ^ 2 = ((w1 - w2) / 2) ^ 2 * ((a + x) ^ 2 + y ^ 2) := by
  subst ems
  ring

/-- The carrier's spin minus its orbital angular velocity, both expressed through the gear speeds, equals 2·rs·rr·(wr − ws)/(rr² − rs²). -/
theorem spin_minus_orbit_from_gear_speeds (rs rr ws wr : ℝ) (hrs : 0 < rs) (hrr : 0 < rr) (hne : rr - rs ≠ 0)
    (hne1 : rr ^ 2 - rs ^ 2 ≠ 0) :
    (rr * wr - rs * ws) / (rr - rs) - (rs * ws + rr * wr) / (rr + rs) = 2 * rs * rr * (wr - ws) / (rr ^ 2 - rs ^ 2) := by
  field_simp
  ring

end SlidingSpeedsInPlanetaryDoubleSide
